import Mathlib

/-!
# Derivative coupling at a two-state avoided crossing

Two real orthonormal diabatic states, independent of the displacement x from their crossing, have constant off-diagonal Hamiltonian element V > 0 and diagonal energy difference D. The derivative coupling between the adiabatic states is taken to have magnitude V·(dD/dx)/(D² + 4V²), for D increasing with x.

In the linear model D = Fx, with slope F > 0, this magnitude is f = FV/(F²x² + 4V²). For x > 0, r = Fx/(2V) is the displacement in units of the length 2V/F.

In the ionic–covalent model, the separation is Rc + x, where Rc > 0 is the crossing distance. The covalent energy is zero, and the ionic energy is the Coulomb curve D = Dl − Dl·Rc/(Rc + x), where Dl > 0 is its value at infinite separation. The slope at the crossing is Dl/Rc.
-/

open Real

namespace DerivativeCouplingAtATwoState

/-- In the linear model, for x > 0, the product of the displacement x and the coupling magnitude f equals r/[2(1 + r²)], with r = Fx/(2V). -/
theorem displacement_times_coupling_depends_on_scaled_displacement_alone (x F V f : ℝ) (hx : 0 < x) (hF : 0 < F) (hV : 0 < V)
    (ef : f = F * V / (F ^ 2 * x ^ 2 + 4 * V ^ 2)) :
    x * f = F * x / (2 * V) / (2 * (1 + (F * x / (2 * V)) ^ 2)) := by
  subst ef
  field_simp
  ring

/-- In the linear model, for x > 0 and V = Fx/2 (that is, r = 1), the coupling magnitude is 1/(4x), whatever the slope F. -/
theorem coupling_at_crossover_eq_inverse_of_four_times_displacement (x F : ℝ) (hx : 0 < x) (hF : 0 < F) :
    F * (F * x / 2) / (F ^ 2 * x ^ 2 + 4 * (F * x / 2) ^ 2) = 1 / (4 * x) := by
  field_simp
  ring

/-- For r > 0, the function r/(1 + r²), which is twice x·f in the linear model, has derivative (1 − r²)/(1 + r²)² with respect to r. -/
theorem derivative_of_scaled_coupling_profile (r : ℝ) (hr : 0 < r) :
    deriv (fun r ↦ r / (1 + r ^ 2)) r = (1 - r ^ 2) / (1 + r ^ 2) ^ 2 := by
  have hder : HasDerivAt (fun r ↦ r / (1 + r ^ 2)) _ r :=
    (hasDerivAt_id' _).fun_div (((hasDerivAt_id' _).fun_pow 2).const_add 1) (by positivity)
  rw [hder.deriv]
  ring

/-- In the linear model, the coupling magnitude at x = 2V/F is F/(8V), half of its value F/(4V) at the crossing. -/
theorem coupling_at_half_height_displacement (F V : ℝ) (hF : 0 < F) (hV : 0 < V) :
    F * V / (F ^ 2 * (2 * V / F) ^ 2 + 4 * V ^ 2) = F / (8 * V) := by
  field_simp
  ring

/-- For the Coulomb energy difference D = Dl − Dl·Rc/(Rc + x) and x > 0, the coupling magnitude V·(dD/dx)/(D² + 4V²) equals (Dl/Rc)·V/[(Dl/Rc)²x² + 4V²(1 + x/Rc)²]. -/
theorem coupling_for_coulomb_ionic_curve (x V Dl Rc D : ℝ) (hx : 0 < x) (hV : 0 < V) (hDl : 0 < Dl) (hRc : 0 < Rc)
    (hne : D ^ 2 + 4 * V ^ 2 ≠ 0) (eD : D = Dl - Dl * Rc / (Rc + x)) :
    V * deriv (fun x ↦ Dl - Dl * Rc / (Rc + x)) x / (D ^ 2 + 4 * V ^ 2) = Dl / Rc * V / ((Dl / Rc) ^ 2 * x ^ 2 + 4 * V ^ 2 * (1 + x / Rc) ^ 2) := by
  subst eD
  have hder : HasDerivAt (fun x ↦ Dl - Dl * Rc / (Rc + x)) _ x :=
    ((hasDerivAt_const _ (Dl * Rc)).fun_div ((hasDerivAt_id' _).const_add Rc) (by positivity)).const_sub Dl
  rw [hder.deriv]
  field_simp
  ring

end DerivativeCouplingAtATwoState
